import Mathlib

/-!
# Clock displacement and adatom height relaxation on an fcc(100) surface

The top layer of an fcc(100) metal is a square lattice with nearest-neighbour distance a. Adatoms fill every second fourfold hollow in a c(2×2) pattern, so each top-layer metal atom lies midway between two adatoms. In the clock pattern, every such metal atom shifts in the plane by a distance d, at right angles to the line joining its two adatoms, while the adatoms keep their in-plane positions.

The adatoms may also change their height together by η, counted positive upward from the equilibrium height at d = 0. The lowest-order terms this adds to the energy per top-layer metal atom are kap·η²/2 + g·η·d², where kap is the height stiffness per top-layer metal atom and g is the coupling constant, taken as positive here.
-/

open Real

namespace ClockDisplacementAndAdatomHeightRelaxation

/-- After a clock shift d, the squared in-plane distance from a metal atom to an adjacent adatom, written as the sum of its squared components along the lattice axes, equals a²/2 + d². -/
theorem sq_in_plane_distance_after_clock_shift (a d : ℝ) (ha : 0 < a) (hd : 0 < d) :
    (a / 2 - d / √2) ^ 2 + (a / 2 + d / √2) ^ 2 = a ^ 2 / 2 + d ^ 2 := by
  grind

/-- For the adatom height change η = −g·d²/kap, the stiffness and coupling terms add up to −g²·d⁴/(2·kap), an energy quartic in the clock shift. -/
theorem height_relaxation_energy_eq_neg_quartic (d g kap : ℝ) (hd : 0 < d) (hg : 0 < g) (hkap : 0 < kap) :
    kap * (g * d ^ 2 / kap) ^ 2 / 2 - g * (g * d ^ 2 / kap) * d ^ 2 = (-g ^ 2) * d ^ 4 / (2 * kap) := by
  field_simp
  ring

end ClockDisplacementAndAdatomHeightRelaxation
